import Mathlib

/-!
# Gain and noise of Stokes light in stimulated Raman and Brillouin scattering

An undepleted monochromatic pump scatters from a damped vibration coupled to a memoryless thermal reservoir. The Stokes light travels in one mode without loss and builds up from a vacuum input.

Ls is the medium's length, kap the Stokes–phonon coupling constant (proportional to the pump amplitude), Ga the vibration's amplitude decay rate, and w the angular frequency offset from the Stokes line centre. The power gain per unit length is gz, and G = 2·kap²·Ls/Ga is the gain exponent at line centre. nn is the mean thermal phonon occupation, and y stands for gz·Ls, the gain exponent at offset w.

Taken as given from the linear equations of motion are gz = 2·kap²·Ga/(Ga² + w²) and the output spectra of the Stokes operator a: (nn + 1)(exp y − 1) for the order ⟨a†a⟩, and exp y + nn(exp y − 1) for ⟨aa†⟩.
-/

open Real

namespace GainAndNoiseOfStokesLight

/-- The power gain per unit length gz = 2·kap²·Ga/(Ga² + w²), multiplied by the length Ls, equals G/(1 + w²/Ga²), a Lorentzian in w with peak value G = 2·kap²·Ls/Ga and half width Ga. -/
theorem gain_exponent_eq_peak_times_lorentzian (kap Ga Ls w gz : ℝ) (hkap : 0 < kap) (hGa : 0 < Ga) (hLs : 0 < Ls)
    (hne : Ga ^ 2 + w ^ 2 ≠ 0) (hne1 : 1 + w ^ 2 / Ga ^ 2 ≠ 0)
    (egz : gz = 2 * kap ^ 2 * Ga / (Ga ^ 2 + w ^ 2)) :
    gz * Ls = 2 * kap ^ 2 * Ls / Ga / (1 + w ^ 2 / Ga ^ 2) := by
  subst egz
  field_simp

/-- For any positive phonon occupation nn and gain exponent y, the expression for the output spectrum in the order ⟨aa†⟩ exceeds that in the order ⟨a†a⟩ by exactly 1. -/
theorem output_spectra_of_two_orderings_differ_by_one (nn y : ℝ) (hnn : 0 < nn) (hy : 0 < y) :
    exp y + nn * (exp y - 1) - (nn + 1) * (exp y - 1) = 1 := by
  ring

end GainAndNoiseOfStokesLight
